import Mathlib

/-!
# Gel point of a p-cresol novolac with phenol as branching unit

A model novolac consists of p-cresol units with f = 2 reactive sites and phenol units with f = 3. Each formaldehyde molecule forms one methylene bridge between two sites. All sites react with equal probability, finite molecules contain no rings, and the batch is infinitely large.

Here x is the mole fraction of phenol among the units, and q = 3x/(2 + x) is the probability that a bridge reaches a phenol unit. Averaging over units gives f_n = ⟨f⟩ = 2 + x and ⟨f²⟩ = 4(1 − x) + 9x, and the weighted functionality is f_w = ⟨f²⟩/⟨f⟩. A unit reached by a bridge has on average f_w − 1 further sites. The general gel point formula, taken as given, is r_c = f_n/[2(f_w − 1)], the number of formaldehyde molecules per unit at which the expected size of a random unit's molecule diverges.
-/

open Real

namespace GelPointOfAPCresol

/-- For a phenol fraction x > 0, the mean number of further sites f_w − 1 = (4(1 − x) + 9x)/(2 + x) − 1 equals 1 + q, where q = 3x/(2 + x). -/
theorem weighted_functionality_sub_one_eq_one_add_q (x q : ℝ) (hx : 0 < x) (eq : q = 3 * x / (2 + x)) :
    (4 * (1 - x) + 9 * x) / (2 + x) - 1 = 1 + q := by
  subst eq
  field_simp
  ring

/-- For a phenol fraction x > 0 and a nonzero denominator 2(f_w − 1), the gel point expression f_n/[2(f_w − 1)] of the p-cresol–phenol mixture equals (2 + x)²/[4(1 + 2x)]. -/
theorem gel_point_formula_for_cresol_phenol_mixture (x : ℝ) (hx : 0 < x) (hne : 2 * ((4 * (1 - x) + 9 * x) / (2 + x) - 1) ≠ 0) :
    (2 + x) / (2 * ((4 * (1 - x) + 9 * x) / (2 + x) - 1)) = (2 + x) ^ 2 / (4 * (1 + 2 * x)) := by
  grind

end GelPointOfAPCresol
